import Mathlib

/-!
# Potential of a charged floating gate coupled to three electrodes

The floating gate of a NAND memory cell is an unconnected conductor with fixed net charge qq (negative for stored electrons). It couples only to three electrodes, at potentials u1, u2, u3, through positive capacitances c1, c2, c3. Electrode 1 is the cell's own word line, electrode 2 is the channel, and electrode 3 stands for the two neighbouring word lines, which share one potential, so c3 is the sum of their capacitances to the gate. The conductors are ideal, without work-function differences, and the dielectrics are linear and uncharged.

With the gate at potential vf, capacitor 1 places the charge c1·(vf − u1) on it, and likewise for the others. The gate potential is taken as

vf = (qq + c1·u1 + c2·u2 + c3·u3)/(c1 + c2 + c3).

The symbol s is a voltage shift common to all three electrodes.
-/

open Real

namespace PotentialOfAChargedFloatingGate

/-- At the gate potential vf given by the formula, the charges that the three capacitors place on the floating gate add up to its net charge qq. -/
theorem capacitor_charges_sum_to_gate_charge (c1 c2 c3 u1 u2 u3 qq vf : ℝ) (hc1 : 0 < c1) (hc2 : 0 < c2) (hc3 : 0 < c3)
    (evf : vf = (qq + c1 * u1 + c2 * u2 + c3 * u3) / (c1 + c2 + c3)) :
    c1 * (vf - u1) + c2 * (vf - u2) + c3 * (vf - u3) = qq := by
  subst evf
  field_simp
  ring

/-- Shifting all three electrode potentials by s at fixed gate charge shifts the floating-gate potential by the same s. -/
theorem common_electrode_shift_moves_gate_potential_equally (c1 c2 c3 u1 u2 u3 qq s vf : ℝ) (hc1 : 0 < c1) (hc2 : 0 < c2) (hc3 : 0 < c3)
    (evf : vf = (qq + c1 * u1 + c2 * u2 + c3 * u3) / (c1 + c2 + c3)) :
    (qq + c1 * (u1 + s) + c2 * (u2 + s) + c3 * (u3 + s)) / (c1 + c2 + c3) - vf = s := by
  subst evf
  field_simp
  ring

/-- With charge qq on the gate, changing the word-line potential from u1 to u1 − qq/c1 while keeping u2 and u3 fixed gives the same gate potential as a neutral gate has at the original electrode potentials. -/
theorem word_line_shift_restores_neutral_gate_potential (c1 c2 c3 u1 u2 u3 qq : ℝ) (hc1 : 0 < c1) (hc2 : 0 < c2) (hc3 : 0 < c3) :
    (qq + c1 * (u1 - qq / c1) + c2 * u2 + c3 * u3) / (c1 + c2 + c3) = (0 + c1 * u1 + c2 * u2 + c3 * u3) / (c1 + c2 + c3) := by
  field_simp
  ring

end PotentialOfAChargedFloatingGate
